import Mathlib

/-!
# Fluorine flux from a fluorocarbon film into SiO₂

Ions free bound fluorine in a fluorocarbon film on SiO₂. The freed fluorine diffuses in steady state, without recapture, to the two faces, which are perfect sinks. The depth z runs from the plasma face, z = 0, to the SiO₂ face, z = d, where d is the film thickness. Fluorine is freed at the rate per volume G·exp(−z/ell), so G is the rate at the plasma face and ell its decay length. Dz is the constant diffusivity of the freed fluorine. Its concentration profile is c(z) = (G·ell²/Dz)·[1 − exp(−z/ell) − (z/d)·(1 − exp(−d/ell))]. Jform is the closed form of the fluorine flux into the SiO₂, counted positive towards the SiO₂. With u = d/ell, the thickness in units of the decay length, this flux is G·ell·f(u), where f(u) = (1 − (1 + u)·exp(−u))/u.
-/

open Real

namespace FluorineFluxFromAFluorocarbonFilm

/-- The concentration profile of freed fluorine is zero at the plasma face, z = 0. -/
theorem concentration_zero_at_plasma_face (d ell G Dz : ℝ) (hd : 0 < d) (hell : 0 < ell) (hG : 0 < G) (hDz : 0 < Dz) :
    G * ell ^ 2 / Dz * (1 - exp ((-0) / ell) - 0 / d * (1 - exp ((-d) / ell))) = 0 := by
  norm_num

/-- The concentration profile of freed fluorine is zero at the SiO₂ face, z = d. -/
theorem concentration_zero_at_oxide_face (d ell G Dz : ℝ) (hd : 0 < d) (hell : 0 < ell) (hG : 0 < G) (hDz : 0 < Dz) :
    G * ell ^ 2 / Dz * (1 - exp ((-d) / ell) - d / d * (1 - exp ((-d) / ell))) = 0 := by
  field_simp
  ring

/-- For the given concentration profile, minus the diffusivity times the concentration gradient at the SiO₂ face equals the closed form (G·ell²/d)·[1 − (1 + d/ell)·exp(−d/ell)]. -/
theorem oxide_flux_from_concentration_gradient (d ell G Dz Jform : ℝ) (hd : 0 < d) (hell : 0 < ell) (hG : 0 < G) (hDz : 0 < Dz)
    (eJform : Jform = G * ell ^ 2 / d * (1 - (1 + d / ell) * exp ((-d) / ell))) :
    (-Dz) * deriv (fun z ↦ G * ell ^ 2 / Dz * (1 - exp ((-z) / ell) - z / d * (1 - exp ((-d) / ell)))) d = Jform := by
  subst eJform
  have hder : HasDerivAt (fun z ↦ G * ell ^ 2 / Dz * (1 - exp ((-z) / ell) - z / d * (1 - exp ((-d) / ell)))) _ d :=
    ((((hasDerivAt_id' _).fun_neg.div_const ell).exp.const_sub 1).fun_sub (((hasDerivAt_id' _).div_const d).mul_const (1 - exp ((-d) / ell)))).const_mul (G * ell ^ 2 / Dz)
  rw [hder.deriv]
  field_simp
  ring

/-- For u > 0, the derivative of the dimensionless flux f(u) with respect to the reduced thickness u is (exp(−u)/u²)·(1 + u + u² − exp(u)). -/
theorem deriv_dimensionless_oxide_flux (u : ℝ) (hu : 0 < u) :
    deriv (fun u ↦ (1 - (1 + u) * exp (-u)) / u) u = exp (-u) / u ^ 2 * (1 + u + u ^ 2 - exp u) := by
  have hder : HasDerivAt (fun u ↦ (1 - (1 + u) * exp (-u)) / u) _ u :=
    ((((hasDerivAt_id' _).const_add 1).fun_mul (hasDerivAt_id' _).fun_neg.exp).const_sub 1).fun_div (hasDerivAt_id' _) (by positivity)
  rw [hder.deriv]
  simp only [Real.exp_add, Real.exp_sub, Real.exp_neg]
  field_simp
  ring

end FluorineFluxFromAFluorocarbonFilm
